import Mathlib

/-!
# Film reflectance ratio and shot noise in a four-frame rotating-polariser ellipsometer

A rotating-polariser ellipsometer views a uniform film on a substrate, both with real refractive indices. The reflectances are |r_p|² = (k1+k3·x)/(k2+k3·x) and |r_s|² = (k4+k6·x)/(k5+k6·x), where x is the cosine of the film's round-trip phase. With the two interfaces' Fresnel coefficients a and b, (k1,k2,k3) and (k4,k5,k6) equal (a²+b², 1+a²b², 2ab) for p and s light respectively. Ts is tan²Ψ = |r_p|²/|r_s|².

A pixel's signal is proportional to 1+u·cos2θ+v·sin2θ, with θ the polariser's rotation since the first frame began. Four successive 45° frames collect mean signal charges Sⱼ = (Ns/4)(1+2(hⱼu+gⱼv)/π), totalling Ns, where h = (1,−1,−1,1) and g = (1,1,−1,−1). The coefficients are estimated as u = (π/2)ΣhⱼSⱼ/ΣSⱼ and v = (π/2)ΣgⱼSⱼ/ΣSⱼ. Readings are independent Poisson counts with variance Sⱼ+Bs, Bs being the known mean background per frame. In the derivatives, x instead denotes extra charge in one frame.
-/

open Real

namespace FilmReflectanceRatioAndShotNoise

/-- With denominators cleared and all terms on one side, the relation Ts = |r_p|²/|r_s|² gives an expression that expands to a quadratic in the phase cosine x. Its coefficients are (Ts−1)·k3·k6 for x², Ts·(k4·k3+k2·k6) − (k1·k6+k5·k3) for x, and the constant Ts·k4·k2 − k1·k5. -/
theorem cleared_reflectance_ratio_expands_to_quadratic (x k1 k2 k3 k4 k5 k6 Ts : ℝ) :
    Ts * (k2 + k3 * x) * (k4 + k6 * x) - (k1 + k3 * x) * (k5 + k6 * x) = (Ts - 1) * k3 * k6 * x ^ 2 + (Ts * (k4 * k3 + k2 * k6) - (k1 * k6 + k5 * k3)) * x + Ts * k4 * k2 - k1 * k5 := by
  ring

/-- The derivative of the estimate of u with respect to extra charge x in a frame with hⱼ = +1 (frame 1 or 4) is (π/2 − u)/Ns at x = 0. -/
theorem cos_coefficient_derivative_for_positive_frame (u Ns : ℝ) (hNs : 0 < Ns) (hne : Ns + 0 ≠ 0) :
    deriv (fun x ↦ π / 2 * (2 * u * Ns / π + x) / (Ns + x)) 0 = (π / 2 - u) / Ns := by
  have hder : HasDerivAt (fun x ↦ π / 2 * (2 * u * Ns / π + x) / (Ns + x)) _ 0 :=
    (((hasDerivAt_id' _).const_add (2 * u * Ns / π)).const_mul (π / 2)).fun_div ((hasDerivAt_id' _).const_add Ns) (by positivity)
  rw [hder.deriv]
  field_simp
  ring

/-- The derivative of the estimate of u with respect to extra charge x in a frame with hⱼ = −1 (frame 2 or 3) is (−π/2 − u)/Ns at x = 0. -/
theorem cos_coefficient_derivative_for_negative_frame (u Ns : ℝ) (hNs : 0 < Ns) (hne : Ns + 0 ≠ 0) :
    deriv (fun x ↦ π / 2 * (2 * u * Ns / π - x) / (Ns + x)) 0 = ((-π) / 2 - u) / Ns := by
  have hder : HasDerivAt (fun x ↦ π / 2 * (2 * u * Ns / π - x) / (Ns + x)) _ 0 :=
    (((hasDerivAt_id' _).const_sub (2 * u * Ns / π)).const_mul (π / 2)).fun_div ((hasDerivAt_id' _).const_add Ns) (by positivity)
  rw [hder.deriv]
  field_simp
  ring

/-- The sum over the four frames of (πhⱼ/2 − u)²·(Sⱼ+Bs), which is Ns² times the first-order shot-noise variance of the estimate of u, equals (π²/4)(Ns+4Bs) − u²(Ns−4Bs). -/
theorem cos_coefficient_shot_noise_sum (u v Ns Bs : ℝ) (hNs : 0 < Ns) (hBs : 0 < Bs) :
    (π / 2 - u) ^ 2 * (Ns / 4 * (1 + 2 * (u + v) / π) + Bs) + ((-π) / 2 - u) ^ 2 * (Ns / 4 * (1 + 2 * ((-u) + v) / π) + Bs) + ((-π) / 2 - u) ^ 2 * (Ns / 4 * (1 + 2 * ((-u) - v) / π) + Bs) + (π / 2 - u) ^ 2 * (Ns / 4 * (1 + 2 * (u - v) / π) + Bs) = π ^ 2 / 4 * (Ns + 4 * Bs) - u ^ 2 * (Ns - 4 * Bs) := by
  field_simp
  ring

/-- The sum over the four frames of (πgⱼ/2 − v)²·(Sⱼ+Bs), which is Ns² times the first-order shot-noise variance of the estimate of v, equals (π²/4)(Ns+4Bs) − v²(Ns−4Bs). -/
theorem sin_coefficient_shot_noise_sum (u v Ns Bs : ℝ) (hNs : 0 < Ns) (hBs : 0 < Bs) :
    (π / 2 - v) ^ 2 * (Ns / 4 * (1 + 2 * (u + v) / π) + Bs) + (π / 2 - v) ^ 2 * (Ns / 4 * (1 + 2 * ((-u) + v) / π) + Bs) + ((-π) / 2 - v) ^ 2 * (Ns / 4 * (1 + 2 * ((-u) - v) / π) + Bs) + ((-π) / 2 - v) ^ 2 * (Ns / 4 * (1 + 2 * (u - v) / π) + Bs) = π ^ 2 / 4 * (Ns + 4 * Bs) - v ^ 2 * (Ns - 4 * Bs) := by
  field_simp
  ring

end FilmReflectanceRatioAndShotNoise
